import Mathlib

/-!
# Isotope coefficient of a superconductor with an anharmonic well

Independent ground-state oscillators of mass M in a well V = b|x|^p couple linearly to electrons, with a mass-independent electronic factor, in isotropic Migdal–Eliashberg theory. In the theorems, p is the well's exponent, L the coupling constant λ, and u the Coulomb pseudopotential μ*, held fixed as M varies.

The following relations are taken as given. The mean excitation energy Ω and the coupling have mass exponents r = −d ln Ω/d ln M = p/(p+2) and s = d ln L/d ln M, with s = 2r − 1 by the Thomas–Reiche–Kuhn sum rule. A square-well kernel with cutoff Ω gives T_c ∝ Ω exp(−(1+L)/(L−u)) for L > u and k_B T_c ≪ Ω. The isotope coefficient is α = −d ln T_c/d ln M = r − sΛ, where Λ = ∂ ln T_c/∂ ln L at fixed Ω and u. For p = 4, α = 2/3 − Λ/3.
-/

open Real

namespace IsotopeCoefficientOfASuperconductorWith

/-- For p > 0 and r = p/(p+2), the mass exponent of the coupling, s = 2r − 1, equals (p−2)/(p+2). -/
theorem coupling_mass_exponent_in_power_law_well (p : ℝ) (hp : 0 < p) :
    2 * p / (p + 2) - 1 = (p - 2) / (p + 2) := by
  field_simp
  ring

/-- For positive L and u with L ≠ u, L times the derivative with respect to L of the exponent −(1+L)/(L−u) in T_c equals L(1+u)/(L−u)². This is the expression for the sensitivity Λ. -/
theorem log_derivative_of_tc_exponent_in_coupling (u L : ℝ) (hu : 0 < u) (hL : 0 < L) (hne : L - u ≠ 0) (hne1 : (L - u) ^ 2 ≠ 0) :
    L * deriv (fun L ↦ (-(1 + L)) / (L - u)) L = L * (1 + u) / (L - u) ^ 2 := by
  have hder : HasDerivAt (fun L ↦ (-(1 + L)) / (L - u)) _ L :=
    ((hasDerivAt_id' _).const_add 1).fun_neg.fun_div ((hasDerivAt_id' _).sub_const u) hne
  rw [hder.deriv]
  ring

/-- For positive L and u with L ≠ u, the derivative of Λ = L(1+u)/(L−u)² with respect to L at fixed u is −(1+u)(L+u)/(L−u)³. -/
theorem derivative_of_tc_sensitivity_in_coupling (u L : ℝ) (hu : 0 < u) (hL : 0 < L) (hne : (L - u) ^ 2 ≠ 0) (hne1 : (L - u) ^ 3 ≠ 0) :
    deriv (fun L ↦ L * (1 + u) / (L - u) ^ 2) L = (-(1 + u)) * (L + u) / (L - u) ^ 3 := by
  have hder : HasDerivAt (fun L ↦ L * (1 + u) / (L - u) ^ 2) _ L :=
    ((hasDerivAt_id' _).mul_const (1 + u)).fun_div (((hasDerivAt_id' _).sub_const u).fun_pow 2) hne
  rw [hder.deriv]
  grind

/-- For positive L and u with L ≠ u, the quartic-well isotope coefficient α = 2/3 − L(1+u)/(3(L−u)²), multiplied by 3(L−u)², equals 2L² − (1+5u)L + 2u². -/
theorem quartic_isotope_coefficient_has_quadratic_numerator (u L : ℝ) (hu : 0 < u) (hL : 0 < L) (hne : 3 * (L - u) ^ 2 ≠ 0) :
    3 * (L - u) ^ 2 * (2 / 3 - L * (1 + u) / (3 * (L - u) ^ 2)) = 2 * L ^ 2 - (1 + 5 * u) * L + 2 * u ^ 2 := by
  grind

end IsotopeCoefficientOfASuperconductorWith
